import Mathlib

/-!
# Powder diffraction rings on a tilted flat detector

A point-like powder sample diffracts rays into a cone of half-angle ps (2θ) about the beam; ph is a ray's azimuth, zero towards the detector normal. A flat detector, whose normal makes the angle bt with the beam, lies at distance Ds along the beam and perpendicular distance Lsym (also Ls) = Ds cos bt. gs is the cosine of the angle between ray and normal. Detector coordinates x, y start at the beam spot, x pointing towards the foot of the perpendicular; xs is x at a ray's impact, u = x − Ds sin bt, and Rs is the distance from sample to detector point. The cone's trace is a conic, and Asym abbreviates cos² ps − sin² bt. Up to sign, asy is its semi-axis along x, bsq its other semi-axis squared (negative for hyperbolas), and esy its eccentricity.
-/

open Real

namespace PowderDiffractionRingsOnATilted

/-- For gs ≠ 0, the coordinate along the beam of a ray's point of impact, Ds − xs sin bt, equals Lsym / gs times cos ps. -/
theorem impact_point_coordinate_along_beam (ps bt ph Ds Lsym gs xs : ℝ) (hps : 0 < ps) (hbt : 0 < bt) (hDs : 0 < Ds) (hne : gs ≠ 0)
    (eLsym : Lsym = Ds * cos bt) (egs : gs = cos bt * cos ps + sin bt * sin ps * cos ph)
    (exs : xs = Ds * sin ps * cos ph / gs) :
    Ds - xs * sin bt = Lsym * cos ps / gs := by
  subst exs egs eLsym
  grind

/-- With asy = Lsym sin ps cos ps / Asym and bsq = Lsym² sin² ps / Asym, the squared eccentricity 1 − bsq / asy² equals (sin bt / cos ps)², provided Asym, cos ps and asy are nonzero. -/
theorem conic_eccentricity_squared_from_semi_axes (ps bt Ds Asym Lsym asy bsq esy : ℝ) (hps : 0 < ps) (hbt : 0 < bt) (hDs : 0 < Ds)
    (hne : Asym ≠ 0) (hne1 : cos ps ≠ 0) (hne2 : asy ^ 2 ≠ 0)
    (eAsym : Asym = (cos ps) ^ 2 - (sin bt) ^ 2) (eLsym : Lsym = Ds * cos bt)
    (easy : asy = Lsym * sin ps * cos ps / Asym)
    (ebsq : bsq = Lsym ^ 2 * (sin ps) ^ 2 / Asym) (eesy : esy = sin bt / cos ps) :
    1 - bsq / asy ^ 2 = esy ^ 2 := by
  subst eesy ebsq easy eLsym eAsym
  grind

/-- At half-angle π/2, the expression whose vanishing is the squared cone equation at the detector point (x, y) reduces to −(Ds − x sin bt)². -/
theorem flat_cone_expression_reduces_to_negative_square (bt x y Ds : ℝ) (hbt : 0 < bt) (hDs : 0 < Ds) :
    (cos (π / 2)) ^ 2 * ((x * cos bt) ^ 2 + y ^ 2 + (Ds - x * sin bt) ^ 2) - (Ds - x * sin bt) ^ 2 = -(Ds - x * sin bt) ^ 2 := by
  norm_num

/-- For the distance Rs = √(Ls² + u² + y²) from the sample to a detector point, Ls² Rs² + u² y² factors as (Ls² + u²)(Ls² + y²). -/
theorem distance_factorization_for_pixel_solid_angle (y u Ls Rs : ℝ) (hLs : 0 < Ls) (eRs : Rs = √(Ls ^ 2 + u ^ 2 + y ^ 2)) :
    Ls ^ 2 * Rs ^ 2 + u ^ 2 * y ^ 2 = (Ls ^ 2 + u ^ 2) * (Ls ^ 2 + y ^ 2) := by
  subst eRs
  rw [Real.sq_sqrt (by positivity)]
  ring

/-- For a detector perpendicular to the beam (bt = 0), the expression gs³ / Lsym² for the solid angle per unit area reduces to cos³ ps / Ds². -/
theorem solid_angle_per_area_at_zero_tilt (ps ph Ds : ℝ) (hps : 0 < ps) (hDs : 0 < Ds) (hne : (Ds * cos 0) ^ 2 ≠ 0) :
    (cos 0 * cos ps + sin 0 * sin ps * cos ph) ^ 3 / (Ds * cos 0) ^ 2 = (cos ps) ^ 3 / Ds ^ 2 := by
  norm_num

end PowderDiffractionRingsOnATilted
